import Mathlib

/-!
# Mean occupations of three cells of hard spheres

Classical hard spheres of diameter σ are in the grand canonical ensemble. Their centres are confined to three balls (cells 1, 2, 3) of diameter σ/5, centred on a line at spacing 3σ/4. Each cell holds at most one centre. A particle in the middle cell 2 excludes particles from cells 1 and 3, which can be occupied together.

The positive numbers z1, z2, z3 are the cell activities: the integral of exp(β(μ − φ))/Λ³ over the respective cell, with β = 1/(k_B T), chemical potential μ, bounded external potential φ and thermal wavelength Λ. The grand partition function is taken as given: Zg = (1 + z1)(1 + z3) + z2. A cell's mean occupation is its activity times the derivative of ln Zg with respect to that activity, the other two held fixed. n1 and n2 denote the closed-form occupations of cells 1 and 2.
-/

open Real

namespace MeanOccupationsOfThreeCellsOf

/-- The mean occupation of the end cell 1, z1 ∂(ln Zg)/∂z1 at fixed z2 and z3, equals n1 = z1(1 + z3)/Zg. -/
theorem end_cell_mean_occupation (z1 z2 z3 Zg n1 : ℝ) (hz1 : 0 < z1) (hz2 : 0 < z2) (hz3 : 0 < z3)
    (eZg : Zg = (1 + z1) * (1 + z3) + z2) (en1 : n1 = z1 * (1 + z3) / Zg) :
    z1 * deriv (fun z1 ↦ log ((1 + z1) * (1 + z3) + z2)) z1 = n1 := by
  subst en1 eZg
  have hder : HasDerivAt (fun z1 ↦ log ((1 + z1) * (1 + z3) + z2)) _ z1 :=
    ((((hasDerivAt_id' _).const_add 1).mul_const (1 + z3)).add_const z2).log (by positivity)
  rw [hder.deriv]
  ring

/-- The mean occupation of the middle cell 2, z2 ∂(ln Zg)/∂z2 at fixed z1 and z3, equals n2 = z2/Zg. -/
theorem middle_cell_mean_occupation (z1 z2 z3 Zg n2 : ℝ) (hz1 : 0 < z1) (hz2 : 0 < z2) (hz3 : 0 < z3)
    (eZg : Zg = (1 + z1) * (1 + z3) + z2) (en2 : n2 = z2 / Zg) :
    z2 * deriv (fun z2 ↦ log ((1 + z1) * (1 + z3) + z2)) z2 = n2 := by
  subst en2 eZg
  have hder : HasDerivAt (fun z2 ↦ log ((1 + z1) * (1 + z3) + z2)) _ z2 :=
    ((hasDerivAt_id' _).const_add ((1 + z1) * (1 + z3))).log (by positivity)
  rw [hder.deriv]
  ring

end MeanOccupationsOfThreeCellsOf
